import Mathlib

/-!
# Randomised benchmarking of a spin qubit with frozen Gaussian detuning

An electron spin undergoes m random Clifford gates (m treated as continuous), each followed by free precession for a time τ, and then an inverting gate. The detuning is constant within a sequence and Gaussian between sequences, with zero mean and variance s². The precession angle θ per gate then has variance v0 = s²τ². For small θ, the averaged signal, with offset removed and scaled to 1 at m = 0, is 1/√(1 + q·m) with q = 2·v0/3. The next term in the logarithm of the depolarising parameter, −θ⁴/36 per gate, lowers this signal by the relative amount (m/12)·(v0/(1 + 2·v0·m/3))² to first order.

The detuning stems from an electric field that displaces the electron by y in a harmonic dot. Here w1 is the effective mass times the squared angular frequency of the dot, and e1 is the elementary charge times the field component along y.
-/

open Real

namespace RandomisedBenchmarkingOfASpinQubit

/-- The negative derivative of the logarithm of the normalised signal 1/√(1 + q·m) with respect to m is q/(2(1 + q·m)). This is the local decay rate per Clifford gate. -/
theorem local_decay_rate_per_clifford (m q : ℝ) (hm : 0 < m) (hq : 0 < q) :
    -deriv (fun m ↦ log (1 / √(1 + q * m))) m = q / (2 * (1 + q * m)) := by
  have hder : HasDerivAt (fun m ↦ log (1 / √(1 + q * m))) _ m :=
    ((hasDerivAt_const _ 1).fun_div ((((hasDerivAt_id' _).const_mul q).const_add 1).sqrt (by positivity)) (by positivity)).log (by positivity)
  rw [hder.deriv]
  field_simp
  rw [Real.sq_sqrt (by positivity)]
  ring

/-- The potential energy of the electron in the harmonic dot with an electric field has zero derivative with respect to y at the displacement y = −e1/w1. -/
theorem potential_energy_stationary_at_displaced_position (w1 e1 : ℝ) (hw1 : 0 < w1) (he1 : 0 < e1) :
    deriv (fun y ↦ w1 * y ^ 2 / 2 + e1 * y) ((-e1) / w1) = 0 := by
  have hder : HasDerivAt (fun y ↦ w1 * y ^ 2 / 2 + e1 * y) _ ((-e1) / w1) :=
    ((((hasDerivAt_id' _).fun_pow 2).const_mul w1).div_const 2).fun_add ((hasDerivAt_id' _).const_mul e1)
  rw [hder.deriv]
  grind

/-- The first-order relative reduction of the signal by the quartic term has zero derivative with respect to m at m = 3/(2·v0). -/
theorem quartic_correction_stationary_in_sequence_length (v0 : ℝ) (hv0 : 0 < v0) :
    deriv (fun m ↦ m / 12 * (v0 / (1 + 2 * v0 * m / 3)) ^ 2) (3 / (2 * v0)) = 0 := by
  have hder : HasDerivAt (fun m ↦ m / 12 * (v0 / (1 + 2 * v0 * m / 3)) ^ 2) _ (3 / (2 * v0)) :=
    ((hasDerivAt_id' _).div_const 12).fun_mul (((hasDerivAt_const _ v0).fun_div ((((hasDerivAt_id' _).const_mul (2 * v0)).div_const 3).const_add 1) (by positivity)).fun_pow 2)
  rw [hder.deriv]
  field_simp
  ring

/-- At the sequence length m = 3/(2·v0), the first-order relative reduction of the signal by the quartic term equals v0/32. -/
theorem quartic_correction_at_stationary_length (v0 : ℝ) (hv0 : 0 < v0) :
    3 / (2 * v0) / 12 * (v0 / (1 + 2 * v0 * (3 / (2 * v0)) / 3)) ^ 2 = v0 / 32 := by
  field_simp
  ring

end RandomisedBenchmarkingOfASpinQubit
